# For finite Hermitian matrices, a coupling reversed by a symmetry of \(H_0\) never raises the lowest eigenvalue

## Two levels and a sign flip

Take a two-level system with \(H_0=\sigma_z\) and a perturbation \(V=\sigma_x\) of real strength \(g\). The eigenvalues of

\[
H_0+gV=\begin{pmatrix}1&g\\ g&-1\end{pmatrix}
\]

are \(\pm\sqrt{1+g^2}\), so the lowest one is \(E(g)=-\sqrt{1+g^2}\). It is even in \(g\) and largest at \(g=0\).

The evenness comes from a symmetry. The unitary \(U=\sigma_z\) commutes with \(H_0\) and anticommutes with \(V\), so \(U(H_0+gV)U^\dagger=H_0-gV\), and the two signs of the coupling give the same spectrum. The Stark effect has the same structure: \(H_0\) is an atom, \(U\) is spatial inversion, and \(V\) is the coupling to a uniform electric field, which is odd under inversion.

## The statement

Let \(H_0\) and \(V\) be self-adjoint on a nonzero finite-dimensional complex Hilbert space, and let \(U\) be unitary with \(UH_0=H_0U\) and \(UV=-VU\). Write \(E(g)\) for the lowest eigenvalue of \(H_0+gV\). Then for all real \(g\)

\[
E(-g)=E(g),\qquad E(g)\le E(0).
\]

Moreover, \(E(b)\le E(a)\) whenever \(|a|\le|b|\). If some ground state \(x\) of \(H_0\) has \(Vx\neq0\), then \(E(g)<E(0)\) for every \(g\neq0\).

## Derivation

**Variational bound.** Let \(T\) be self-adjoint with lowest eigenvalue \(E_0\). Expanding \(x\) in an orthonormal eigenbasis with coefficients \(c_i\) and eigenvalues \(\lambda_i\) gives \(\langle x,Tx\rangle=\sum_i\lambda_i|c_i|^2\ge E_0\|x\|^2\).

**Equality means eigenstate.** Put \(S=T-E_0\), so that \(\langle y,Sy\rangle\ge0\) for all \(y\), and suppose \(\langle x,Sx\rangle=0\). Vary \(x\) along its residual \(Sx\). For real \(t\),

\[
0\le\langle x+tSx,\,S(x+tSx)\rangle=2t\|Sx\|^2+t^2\beta,\qquad \beta=\langle Sx,S(Sx)\rangle\ge0.
\]

With \(c=\|Sx\|^2/(\beta+1)\) and \(t=-c\), the right side is \(-c^2(\beta+2)\). Hence \(c=0\), so \(Sx=0\) and \(Tx=E_0x\).

**Concavity.** Let \(s,t\ge0\) with \(s+t=1\), and let \(x\) be a normalised ground state at coupling \(sa+tb\). With \(\langle A\rangle=\langle x,Ax\rangle\),

\[
E(sa+tb)=s\big(\langle H_0\rangle+a\langle V\rangle\big)+t\big(\langle H_0\rangle+b\langle V\rangle\big)\ge sE(a)+tE(b),
\]

because \(x\) is a trial state at both end points.

**Evenness.** If \((H_0+gV)x=\mu x\) with \(x\ne0\), applying \(U\) gives \((H_0-gV)Ux=\mu Ux\), and \(Ux\neq0\). The same argument starting from \(-g\) shows that the two sets of eigenvalues coincide.

**Monotonicity.** If \(|a|\le|b|\), write \(a=rb\) with \(|r|\le1\). Then \(rb=\frac{1+r}{2}b+\frac{1-r}{2}(-b)\), and concavity with evenness gives

\[
E(a)\ge\tfrac{1+r}{2}E(b)+\tfrac{1-r}{2}E(-b)=E(b).
\]

Setting \(a=0\) yields \(E(b)\le E(0)\).

**Strict lowering.** Let \(x\) be a normalised ground state of \(H_0\), let \(g\ne0\), and suppose \(E(g)=E(0)\). Using \(x\) as trial state at \(g\) and at \(-g\) gives \(E(0)\le E(0)\pm g\langle V\rangle\), so \(\langle V\rangle=0\). Thus \(x\) attains the minimum of \(H_0+gV\) and is an eigenstate of it: \(E(0)x+gVx=E(0)x\). Therefore \(Vx=0\), which contradicts \(Vx\neq0\).

## When \(U\) is not a symmetry of \(H_0\)

Keep \(U=\sigma_z\) and \(V=\sigma_x\), but take \(H_0=\sigma_x\). Now \(U\) still anticommutes with \(V\) but no longer commutes with \(H_0\). The lowest eigenvalue of \((1+g)\sigma_x\) is \(-|1+g|\), so \(E(1)=-2\), \(E(0)=-1\) and \(E(-1)=0\). Both conclusions fail: the energy is not even, and the coupling \(g=-1\) raises it.

## Finite-field polarisabilities

One finite-field method adds a field term of strength \(F\) to the Hamiltonian and estimates the polarisability along the field from the second difference \(-[E(F)+E(-F)-2E(0)]/F^2\). For an inversion-symmetric system treated by exact diagonalisation in a finite basis space that inversion maps to itself, with the field term odd under the same inversion, the result reduces this to \(2[E(0)-E(F)]/F^2\), which is never negative. One run at nonzero field then suffices. A second run at \(-F\) is a check: a discrepancy beyond the convergence error signals that an assumption has failed, for instance because the geometry, the basis or the origin of the field term breaks the symmetry.

The finite basis matters. In the full space, the Hamiltonian of an atom in a uniform field is unbounded below and has no lowest eigenvalue.

## How the file expresses the physics

In the code, the letter `E` names the Hilbert space; the energy \(E(g)\) is `groundEnergy (coupled H₀ V g)`. Operators are complex-linear maps, and `IsSymmetric` says \(\langle Tx,y\rangle=\langle x,Ty\rangle\). The coupling `g` is real, which keeps `coupled H₀ V g` self-adjoint.

`mean T x` is the real part of \(\langle x,Tx\rangle\) for a vector of any length. For self-adjoint \(T\) it is the expectation value of \(T\) when \(\|x\|=1\), and otherwise carries a factor \(\|x\|^2\). `groundEnergy` is the infimum of the real eigenvalues; for self-adjoint \(T\), `groundEnergy_variational` proves that it is itself an eigenvalue, and the least one.

`FlipsCoupling U H₀ V` collects the assumptions on \(U\): it preserves norms, commutes with \(H_0\) and anticommutes with \(V\). A norm-preserving linear map of a finite-dimensional space to itself is unitary. The main theorem is `groundEnergy_even_and_le`; `groundEnergy_antitone_abs` and `groundEnergy_lt` give the monotone and strict versions.

In Lean 4 with Mathlib:

```lean
import Mathlib

namespace EvenGroundEnergy

noncomputable section

variable {E : Type*} [NormedAddCommGroup E] [InnerProductSpace ℂ E]

/-- The real part of `⟨x, T x⟩`, for a vector `x` of any length. For self-adjoint `T` and `‖x‖ = 1`
it is the expectation value of `T`. -/
def mean (T : E →ₗ[ℂ] E) (x : E) : ℝ := (inner ℂ x (T x)).re

/-- The lowest eigenvalue of `T`, for `T` self-adjoint on a nonzero finite-dimensional space. -/
def groundEnergy (T : E →ₗ[ℂ] E) : ℝ :=
  sInf {μ : ℝ | Module.End.HasEigenvalue T (μ : ℂ)}

/-- The Hamiltonian `H₀ + g V` with real coupling `g`. -/
def coupled (H₀ V : E →ₗ[ℂ] E) (g : ℝ) : E →ₗ[ℂ] E := H₀ + (g : ℂ) • V

/-- `U` preserves norms, commutes with `H₀` and anticommutes with `V`. -/
structure FlipsCoupling (U H₀ V : E →ₗ[ℂ] E) : Prop where
  norm_map : ∀ x, ‖U x‖ = ‖x‖
  commute : ∀ x, U (H₀ x) = H₀ (U x)
  anticommute : ∀ x, U (V x) = -V (U x)

/-- If `T x = μ x` with `μ` real, then `mean T x` is `μ` times the squared norm of `x`. -/
theorem mean_of_eigenstate {T : E →ₗ[ℂ] E} {μ : ℝ} {x : E} (h : T x = (μ : ℂ) • x) :
    mean T x = μ * ‖x‖ ^ 2 := by
  have hn : (inner ℂ x x).re = ‖x‖ ^ 2 := inner_self_eq_norm_sq (𝕜 := ℂ) x
  rw [mean, h, inner_smul_right, Complex.re_ofReal_mul, hn]

/-- For real coupling, `H₀ + g V` is self-adjoint when `H₀` and `V` are. -/
theorem coupled_isSymmetric {H₀ V : E →ₗ[ℂ] E} (hH : H₀.IsSymmetric) (hV : V.IsSymmetric)
    (g : ℝ) : (coupled H₀ V g).IsSymmetric := by
  intro x y
  change inner ℂ (H₀ x + (g : ℂ) • V x) y = inner ℂ x (H₀ y + (g : ℂ) • V y)
  rw [inner_add_left, inner_add_right, inner_smul_left, inner_smul_right,
    Complex.conj_ofReal, hH x y, hV x y]

variable [FiniteDimensional ℂ E] [Nontrivial E]

/-- Variational principle for self-adjoint `T`: `groundEnergy T` is the least real eigenvalue, and
`groundEnergy T * ‖x‖ ^ 2 ≤ mean T x` for every vector `x`. -/
theorem groundEnergy_variational {T : E →ₗ[ℂ] E} (hT : T.IsSymmetric) :
    IsLeast {μ : ℝ | Module.End.HasEigenvalue T (μ : ℂ)} (groundEnergy T) ∧
      ∀ x, groundEnergy T * ‖x‖ ^ 2 ≤ mean T x := by
  -- the infimum of the Rayleigh quotient is an eigenvalue
  obtain ⟨r, hr, hmin⟩ : ∃ r : ℝ, Module.End.HasEigenvalue T (r : ℂ) ∧
      ∀ x, r * ‖x‖ ^ 2 ≤ mean T x := by
    refine ⟨⨅ x : {x : E // x ≠ 0}, RCLike.re (inner ℂ (T x) (x : E)) / ‖(x : E)‖ ^ 2,
      hT.hasEigenvalue_iInf_of_finiteDimensional, fun x => ?_⟩
    by_cases hx : x = 0
    · simp [hx, mean]
    have hb : BddBelow (Set.range fun x : {x : E // x ≠ 0} =>
        RCLike.re (inner ℂ (T x) (x : E)) / ‖(x : E)‖ ^ 2) := by
      refine ⟨-‖LinearMap.toContinuousLinearMap T‖, ?_⟩
      rintro _ ⟨⟨y, hy⟩, rfl⟩
      refine (le_div_iff₀ (pow_pos (norm_pos_iff.2 hy) 2)).2 ?_
      change -‖LinearMap.toContinuousLinearMap T‖ * ‖y‖ ^ 2 ≤ (inner ℂ (T y) y).re
      have h1 := Complex.abs_re_le_norm (inner ℂ (T y) y)
      have h2 := norm_inner_le_norm (𝕜 := ℂ) (T y) y
      have h3 : ‖T y‖ ≤ ‖LinearMap.toContinuousLinearMap T‖ * ‖y‖ :=
        (LinearMap.toContinuousLinearMap T).le_opNorm y
      have h4 := mul_le_mul_of_nonneg_right h3 (norm_nonneg y)
      have h5 := neg_abs_le (inner ℂ (T y) y).re
      linarith
    have h := (le_div_iff₀ (pow_pos (norm_pos_iff.2 hx) 2)).1 (ciInf_le hb ⟨x, hx⟩)
    unfold mean
    rw [← hT x x]
    exact h
  have hl : IsLeast {μ : ℝ | Module.End.HasEigenvalue T (μ : ℂ)} r := by
    refine ⟨hr, fun μ hμ => ?_⟩
    obtain ⟨v, hv⟩ := Module.End.HasEigenvalue.exists_hasEigenvector hμ
    have h := hmin v
    rw [mean_of_eigenstate hv.apply_eq_smul] at h
    exact le_of_mul_le_mul_right h (pow_pos (norm_pos_iff.2 hv.2) 2)
  have he : groundEnergy T = r := hl.csInf_eq
  rw [he]
  exact ⟨hl, hmin⟩

/-- For self-adjoint `T`, a vector `x` with `mean T x = groundEnergy T * ‖x‖ ^ 2` satisfies the
eigenvalue equation `T x = groundEnergy T • x`. -/
theorem eigenstate_of_mean_eq {T : E →ₗ[ℂ] E} (hT : T.IsSymmetric) {x : E}
    (hx : mean T x = groundEnergy T * ‖x‖ ^ 2) : T x = (groundEnergy T : ℂ) • x := by
  have hvar := (groundEnergy_variational hT).2
  have hn : ∀ y : E, (inner ℂ y y).re = ‖y‖ ^ 2 := fun y => inner_self_eq_norm_sq (𝕜 := ℂ) y
  obtain ⟨S, hSd⟩ : ∃ S : E →ₗ[ℂ] E, ∀ y, S y = T y - (groundEnergy T : ℂ) • y :=
    ⟨T - (groundEnergy T : ℂ) • LinearMap.id, fun y => rfl⟩
  have hq : ∀ y, (inner ℂ y (S y)).re = mean T y - groundEnergy T * ‖y‖ ^ 2 := fun y => by
    rw [mean, hSd, inner_sub_right, inner_smul_right, Complex.sub_re, Complex.re_ofReal_mul, hn]
  have hS : inner ℂ x (S (S x)) = inner ℂ (S x) (S x) := by
    rw [hSd (S x), inner_sub_right, inner_smul_right, ← hT x (S x)]
    conv_rhs => rw [hSd x, inner_sub_left, inner_smul_left, Complex.conj_ofReal, ← hSd x]
  -- vary the state along its residual `S x`
  have hexp : ∀ t : ℝ, 0 ≤ 2 * t * ‖S x‖ ^ 2 + t ^ 2 * (inner ℂ (S x) (S (S x))).re := by
    intro t
    have h0 : 0 ≤ (inner ℂ (x + (t : ℂ) • S x) (S (x + (t : ℂ) • S x))).re := by
      rw [hq]
      linarith [hvar (x + (t : ℂ) • S x)]
    have h1 : (inner ℂ x (S x)).re = 0 := by rw [hq, hx, sub_self]
    simp only [map_add, map_smul, inner_add_left, inner_add_right, inner_smul_left,
      inner_smul_right, Complex.conj_ofReal, hS, Complex.add_re, Complex.re_ofReal_mul,
      hn, h1] at h0
    linarith
  have hb : 0 ≤ (inner ℂ (S x) (S (S x))).re := by
    rw [hq]
    linarith [hvar (S x)]
  generalize (inner ℂ (S x) (S (S x))).re = b at hexp hb
  obtain ⟨c, hc⟩ : ∃ c : ℝ, ‖S x‖ ^ 2 = c * (b + 1) :=
    ⟨‖S x‖ ^ 2 / (b + 1), (div_mul_cancel₀ _ (by linarith)).symm⟩
  have h := hexp (-c)
  rw [hc] at h
  have hc0 : c = 0 := by
    have h2 : c ^ 2 = 0 := by nlinarith [mul_nonneg (sq_nonneg c) hb, sq_nonneg c]
    exact pow_eq_zero_iff (two_ne_zero) |>.1 h2
  rw [hc0, zero_mul] at hc
  have hz : S x = 0 := norm_eq_zero.1 (pow_eq_zero_iff (two_ne_zero) |>.1 hc)
  rw [hSd] at hz
  exact sub_eq_zero.1 hz

/-- For self-adjoint `H₀` and `V`, the ground energy of `H₀ + g V` is a concave function of the real
coupling `g`. -/
theorem groundEnergy_concave {H₀ V : E →ₗ[ℂ] E} (hH : H₀.IsSymmetric) (hV : V.IsSymmetric) :
    ConcaveOn ℝ Set.univ (fun g => groundEnergy (coupled H₀ V g)) := by
  refine ⟨convex_univ, fun a _ b _ s t hs ht hst => ?_⟩
  simp only [smul_eq_mul]
  have hvar := fun g => groundEnergy_variational (coupled_isSymmetric hH hV g)
  -- the ground state at the intermediate coupling is a trial state at both end points
  obtain ⟨x, hx⟩ := Module.End.HasEigenvalue.exists_hasEigenvector (hvar (s * a + t * b)).1.1
  have hm : ∀ g, mean (coupled H₀ V g) x = mean H₀ x + g * mean V x := fun g => by
    simp [mean, coupled]
  have h0 := mean_of_eigenstate hx.apply_eq_smul
  have h1 := mul_le_mul_of_nonneg_left ((hvar a).2 x) hs
  have h2 := mul_le_mul_of_nonneg_left ((hvar b).2 x) ht
  rw [hm] at h0 h1 h2
  have h3 : mean H₀ x = (s + t) * mean H₀ x := by rw [hst, one_mul]
  refine le_of_mul_le_mul_right ?_ (pow_pos (norm_pos_iff.2 hx.2) 2)
  linarith

omit [FiniteDimensional ℂ E] [Nontrivial E] in
/-- If some `U` satisfies `FlipsCoupling U H₀ V`, then `groundEnergy` takes the same value at `H₀ -
g V` and at `H₀ + g V`. -/
theorem groundEnergy_even {U H₀ V : E →ₗ[ℂ] E} (hU : FlipsCoupling U H₀ V) (g : ℝ) :
    groundEnergy (coupled H₀ V (-g)) = groundEnergy (coupled H₀ V g) := by
  -- `U` carries eigenvectors at `g` to eigenvectors at `-g`
  have key : ∀ g μ : ℝ, Module.End.HasEigenvalue (coupled H₀ V g) (μ : ℂ) →
      Module.End.HasEigenvalue (coupled H₀ V (-g)) (μ : ℂ) := by
    intro g μ h
    obtain ⟨x, hx⟩ := h.exists_hasEigenvector
    have h1 : H₀ x + (g : ℂ) • V x = (μ : ℂ) • x := hx.apply_eq_smul
    refine Module.End.hasEigenvalue_of_hasEigenvector (x := U x)
      ⟨Module.End.mem_eigenspace_iff.2 ?_, fun h0 => hx.2 ?_⟩
    · have h2 := congrArg U h1
      simp only [map_add, map_smul, hU.commute, hU.anticommute] at h2
      change H₀ (U x) + ((-g : ℝ) : ℂ) • V (U x) = (μ : ℂ) • U x
      rw [← h2]
      push_cast
      module
    · rw [← norm_eq_zero, ← hU.norm_map x, h0, norm_zero]
  unfold groundEnergy
  congr 1
  ext μ
  refine ⟨fun h => ?_, key g μ⟩
  have h2 := key (-g) μ h
  rw [neg_neg] at h2
  exact h2

/-- For self-adjoint `H₀` and `V` and some `U` with `FlipsCoupling U H₀ V`, the ground energy of `H₀
+ g V` does not increase when `|g|` grows. -/
theorem groundEnergy_antitone_abs {U H₀ V : E →ₗ[ℂ] E} (hH : H₀.IsSymmetric)
    (hV : V.IsSymmetric) (hU : FlipsCoupling U H₀ V) {a b : ℝ} (hab : |a| ≤ |b|) :
    groundEnergy (coupled H₀ V b) ≤ groundEnergy (coupled H₀ V a) := by
  obtain ⟨r, hr, rfl⟩ : ∃ r : ℝ, |r| ≤ 1 ∧ a = r * b := by
    by_cases hb : b = 0
    · refine ⟨0, by simp, ?_⟩
      rw [hb, abs_zero] at hab
      rw [zero_mul]
      exact abs_nonpos_iff.1 hab
    · refine ⟨a / b, ?_, (div_mul_cancel₀ a hb).symm⟩
      rw [abs_div]
      exact div_le_one_of_le₀ hab (abs_nonneg b)
  obtain ⟨h1, h2⟩ := abs_le.1 hr
  -- `r b` is a weighted average of `b` and `-b`, where the energies agree
  have hc : (1 + r) / 2 * groundEnergy (coupled H₀ V b)
      + (1 - r) / 2 * groundEnergy (coupled H₀ V (-b))
      ≤ groundEnergy (coupled H₀ V ((1 + r) / 2 * b + (1 - r) / 2 * (-b))) :=
    (groundEnergy_concave hH hV).2 (Set.mem_univ b) (Set.mem_univ (-b))
      (by linarith) (by linarith) (by ring)
  rw [show (1 + r) / 2 * b + (1 - r) / 2 * (-b) = r * b by ring, groundEnergy_even hU] at hc
  linarith

/-- If `H₀` and `V` are self-adjoint and a unitary commutes with `H₀` and anticommutes with `V`, the
lowest eigenvalue of `H₀ + g V` is even in `g` and never exceeds that of `H₀`. -/
theorem groundEnergy_even_and_le {U H₀ V : E →ₗ[ℂ] E} (hH : H₀.IsSymmetric)
    (hV : V.IsSymmetric) (hU : FlipsCoupling U H₀ V) (g : ℝ) :
    groundEnergy (coupled H₀ V (-g)) = groundEnergy (coupled H₀ V g) ∧
      groundEnergy (coupled H₀ V g) ≤ groundEnergy H₀ := by
  refine ⟨groundEnergy_even hU g, ?_⟩
  have h := groundEnergy_antitone_abs hH hV hU (a := 0) (b := g) (by simp)
  have h0 : coupled H₀ V 0 = H₀ := by simp [coupled]
  rwa [h0] at h

/-- Let `H₀` and `V` be self-adjoint and let some `U` satisfy `FlipsCoupling U H₀ V`. If `V` does
not annihilate some ground state of `H₀`, every nonzero real coupling strictly lowers the ground
energy. -/
theorem groundEnergy_lt {U H₀ V : E →ₗ[ℂ] E} (hH : H₀.IsSymmetric) (hV : V.IsSymmetric)
    (hU : FlipsCoupling U H₀ V) {x : E} (hx : H₀ x = (groundEnergy H₀ : ℂ) • x)
    (hVx : V x ≠ 0) {g : ℝ} (hg : g ≠ 0) :
    groundEnergy (coupled H₀ V g) < groundEnergy H₀ := by
  obtain ⟨heven, hle⟩ := groundEnergy_even_and_le hH hV hU g
  refine lt_of_le_of_ne hle fun heq => hVx ?_
  have hm : ∀ g, mean (coupled H₀ V g) x = mean H₀ x + g * mean V x := fun g => by
    simp [mean, coupled]
  have h0 := mean_of_eigenstate hx
  have h1 := (groundEnergy_variational (coupled_isSymmetric hH hV g)).2 x
  have h2 := (groundEnergy_variational (coupled_isSymmetric hH hV (-g))).2 x
  rw [hm, heq] at h1
  rw [hm, heven, heq] at h2
  -- the first-order shift vanishes, so `x` also minimises the coupled energy
  have h3 : H₀ x + (g : ℂ) • V x = (groundEnergy (coupled H₀ V g) : ℂ) • x :=
    eigenstate_of_mean_eq (coupled_isSymmetric hH hV g) (by rw [hm, heq]; linarith)
  rw [heq, hx, add_eq_left] at h3
  exact (smul_eq_zero.1 h3).resolve_left (Complex.ofReal_ne_zero.2 hg)

/-- The Pauli operator `σz` on a two-level system. -/
def sigmaZ : EuclideanSpace ℂ (Fin 2) →ₗ[ℂ] EuclideanSpace ℂ (Fin 2) where
  toFun x := !₂[x 0, -x 1]
  map_add' x y := by ext i; fin_cases i <;> simp [add_comm]
  map_smul' c x := by ext i; fin_cases i <;> simp

/-- The Pauli operator `σx` on a two-level system. -/
def sigmaX : EuclideanSpace ℂ (Fin 2) →ₗ[ℂ] EuclideanSpace ℂ (Fin 2) where
  toFun x := !₂[x 1, x 0]
  map_add' x y := by ext i; fin_cases i <;> simp
  map_smul' c x := by ext i; fin_cases i <;> simp

/-- The choice `H₀ = U = σz`, `V = σx` meets the symmetry hypotheses. -/
theorem flipsCoupling_witness :
    sigmaZ.IsSymmetric ∧ sigmaX.IsSymmetric ∧ FlipsCoupling sigmaZ sigmaZ sigmaX := by
  refine ⟨fun x y => ?_, fun x y => ?_, fun x => ?_, fun x => rfl, fun x => ?_⟩
  · simp [sigmaZ, PiLp.inner_apply, Fin.sum_univ_two]
  · simp [sigmaX, PiLp.inner_apply, Fin.sum_univ_two, add_comm]
  · simp [sigmaZ, EuclideanSpace.norm_eq, Fin.sum_univ_two]
  · ext i
    fin_cases i <;> simp [sigmaZ, sigmaX]

end

end EvenGroundEnergy
```

```lean
#print axioms EvenGroundEnergy.coupled_isSymmetric
-- 'EvenGroundEnergy.coupled_isSymmetric' depends on axioms: [propext, Classical.choice, Quot.sound]
#print axioms EvenGroundEnergy.groundEnergy_lt
-- 'EvenGroundEnergy.groundEnergy_lt' depends on axioms: [propext, Classical.choice, Quot.sound]
```

## How the proof runs

`groundEnergy_variational` replaces the eigenbasis expansion by the Rayleigh quotient \(\langle Tx,x\rangle/\|x\|^2\). Mathlib supplies the fact that its infimum over nonzero vectors is an eigenvalue. For that infimum to bound each individual quotient, the quotients must be bounded below; `hb` proves this from the Cauchy–Schwarz inequality and the operator norm. Evaluating the bound on an eigenvector, with `mean_of_eigenstate`, shows that no real eigenvalue is smaller.

`eigenstate_of_mean_eq` follows the residual argument. `hS` moves one \(S\) across the inner product, `hexp` is the quadratic inequality in \(t\), and the value `-c` is inserted to force \(c=0\).

In `groundEnergy_concave`, `hm` records that the mean energy of a fixed state is affine in \(g\). The inequalities `h1` and `h2` are the trial-state bounds at the two end points, weighted by \(s\) and \(t\). Since the state is not normalised, the last step cancels \(\|x\|^2\).

`groundEnergy_even` needs neither self-adjointness nor finite dimension. Its local statement `key` sends an eigenvector \(x\) at \(g\) to \(Ux\) at \(-g\); using it in both directions identifies the two eigenvalue sets, and hence their infima.

`groundEnergy_antitone_abs` constructs \(r\), treating \(b=0\) separately, and combines concavity with evenness. The inequality in the main theorem is the case `a := 0`.

In `groundEnergy_lt`, `h1` and `h2` are the trial-state bounds at \(g\) and \(-g\). Together they make the first-order shift vanish, `eigenstate_of_mean_eq` supplies the eigenvalue equation `h3`, and cancelling \(g\neq0\) leaves \(Vx=0\).

Finally, `flipsCoupling_witness` verifies the hypotheses for the opening example with \(H_0=U=\sigma_z\) and \(V=\sigma_x\); the square-root formula for its energy is the elementary computation given at the start, not part of that theorem.
